import Mathlib

/-!
# Strained film on a rigid substrate: elastic energy and exchange between layer and islands

A linearly elastic cubic film lies on a rigid (001) substrate. Both in-plane strains are fs, taken as positive (tension). The elastic constants are c1 = C₁₁ and c2 = C₁₂, and the free surface sets the normal strain to −2·c2·fs/c1.

A deposit of volume Hs per area is split between a uniform layer of thickness hs and large islands, whose surface and interface energies are neglected. ms is the elastic energy per volume of the strained layer, and rs is the fraction of it that the islands relax. ds = γf + γi − γs combines the energies per area of film surface, interface and bare substrate surface. In the layer energy it enters as ds·(1 − exp(−hs/zs)), where zs is the decay length. Energies are measured from the bare substrate plus unstrained bulk film material.
-/

open Real

namespace StrainedFilmOnARigidSubstrate

/-- For in-plane strains fs and normal strain −2·c2·fs/c1, the elastic energy density of the film is (c1 + c2 − 2·c2²/c1)·fs². -/
theorem biaxial_film_elastic_energy_density (c1 c2 fs : ℝ) (hc1 : 0 < c1) (hc2 : 0 < c2) (hfs : 0 < fs) :
    c1 * (2 * fs ^ 2 + ((-2) * c2 * fs / c1) ^ 2) / 2 + c2 * (fs ^ 2 + 2 * fs * ((-2) * c2 * fs / c1)) = (c1 + c2 - 2 * c2 ^ 2 / c1) * fs ^ 2 := by
  field_simp
  ring

/-- The derivative of the total energy per area of layer and islands with respect to the layer thickness hs, at fixed deposit Hs, is rs·ms + (ds/zs)·exp(−hs/zs). -/
theorem deriv_total_energy_wrt_layer_thickness (hs zs ms rs Hs ds : ℝ) (hhs : 0 < hs) (hzs : 0 < zs) (hms : 0 < ms) (hrs : 0 < rs)
    (hHs : 0 < Hs) :
    deriv (fun hs ↦ ms * hs + ds * (1 - exp ((-hs) / zs)) + (1 - rs) * ms * (Hs - hs)) hs = rs * ms + ds / zs * exp ((-hs) / zs) := by
  have hder : HasDerivAt (fun hs ↦ ms * hs + ds * (1 - exp ((-hs) / zs)) + (1 - rs) * ms * (Hs - hs)) _ hs :=
    (((hasDerivAt_id' _).const_mul ms).fun_add ((((hasDerivAt_id' _).fun_neg.div_const zs).exp.const_sub 1).const_mul ds)).fun_add (((hasDerivAt_id' _).const_sub Hs).const_mul ((1 - rs) * ms))
  rw [hder.deriv]
  ring

end StrainedFilmOnARigidSubstrate
